import Mathlib

/-!
# Voltage probes at a monolayer–bilayer graphene boundary

A graphene strip is a monolayer up to a boundary and a bilayer beyond it, with one open mode on each side. The monolayer end joins reservoir 1 at electrochemical potential μ₁, the bilayer end reservoir 2 at μ₂ < μ₁. The boundary reflects an electron with probability s² and transmits it with probability 1 − s², so s is the magnitude of the reflection amplitude. A point contact touches the monolayer at distance x from the boundary. There th = 2kx + φ is the phase between the incident and reflected waves, with k the wave number and φ the phase of the reflection amplitude at the probed site. For a weak contact, the transmissions into the probe from reservoirs 1 and 2 are proportional, with one common factor, to P = 1 + s² + 2s cos th and T = 1 − s². The probe's potential μ floats until its net current is zero, which gives (μ − μ₂)/(μ₁ − μ₂) = P/(P + T).
-/

open Real

namespace VoltageProbesAtAMonolayerBilayer

/-- The reading of a point probe on the monolayer, measured from μ₂ in units of μ₁ − μ₂ and given by P/(P + T), equals 1 − T/(2(1 + s cos th)). Both denominators are assumed to be nonzero. -/
theorem point_probe_reading_eq_one_sub_reservoir_two_weight (s th : ℝ) (hs : 0 < s) (hne : 1 + s ^ 2 + 2 * s * cos th + 1 - s ^ 2 ≠ 0)
    (hne1 : 2 * (1 + s * cos th) ≠ 0) :
    (1 + s ^ 2 + 2 * s * cos th) / (1 + s ^ 2 + 2 * s * cos th + 1 - s ^ 2) = 1 - (1 - s ^ 2) / (2 * (1 + s * cos th)) := by
  grind

/-- For two equally strong point contacts whose phases differ by π, the values of P add up to 2(1 + s²), whatever the phase th. -/
theorem interference_cancels_for_two_contacts_in_antiphase (s th : ℝ) (hs : 0 < s) :
    1 + s ^ 2 + 2 * s * cos th + (1 + s ^ 2 + 2 * s * cos (th + π)) = 2 * (1 + s ^ 2) := by
  simp
  ring

end VoltageProbesAtAMonolayerBilayer
